import Mathlib

/-!
# Spin-orbit moments and borrowed line strength in the 4d⁹4f, J = 1 levels of Pd-like Te⁶⁺

In Pd-like Te⁶⁺, the configuration 4d⁹4f, treated as isolated, has three J = 1 levels. Without spin-orbit coupling the singlet lies D above two degenerate triplets and carries all dipole strength from 4d¹⁰. The spin-orbit constants are a (4d) and b (4f). The jj states (hole, electron) = (3/2,5/2), (5/2,5/2), (5/2,7/2) have spin-orbit energies e1, e2, e3 and weights 2/5, 1/35, 4/7 in the singlet, taken as given. W2 and W3 are the second and third weighted moments of these energies; at weak coupling the triplets borrow the share W2/D² of the strength. x is an energy variable, T = e1+e2+e3, and U = b²−ab/4−a²/2. By Hellmann–Feynman, a level's share is its energy's derivative with respect to D. For vanishing 4f coupling, S2 is the splitting of the two levels carrying strength, and f2 the borrowed share.
-/

open Real

namespace SpinOrbitMomentsAndBorrowedLine

/-- The spin-orbit energies of the three jj states, averaged with their weights 2/5, 1/35, 4/7 in the singlet, give zero. -/
theorem first_spin_orbit_moment_vanishes (a b e1 e2 e3 : ℝ) (ha : 0 < a) (hb : 0 < b) (ee1 : e1 = 3 * a / 2 - 2 * b)
    (ee2 : e2 = (-a) - 2 * b) (ee3 : e3 = (-a) + 3 * b / 2) :
    2 * e1 / 5 + e2 / 35 + 4 * e3 / 7 = 0 := by
  subst ee3 ee2 ee1
  ring

/-- The weighted mean of the squared spin-orbit energies is W2 = (3a² + 6b² − 8ab)/2. -/
theorem second_spin_orbit_moment (a b W2 e1 e2 e3 : ℝ) (ha : 0 < a) (hb : 0 < b)
    (eW2 : W2 = (3 * a ^ 2 + 6 * b ^ 2 - 8 * a * b) / 2) (ee1 : e1 = 3 * a / 2 - 2 * b)
    (ee2 : e2 = (-a) - 2 * b) (ee3 : e3 = (-a) + 3 * b / 2) :
    2 * e1 ^ 2 / 5 + e2 ^ 2 / 35 + 4 * e3 ^ 2 / 7 = W2 := by
  subst ee3 ee2 ee1 eW2
  ring

/-- The weighted mean of the cubed spin-orbit energies is W3 = 3a³/4 − 3a²b + 3ab² − 3b³/2. -/
theorem third_spin_orbit_moment (a b W3 e1 e2 e3 : ℝ) (ha : 0 < a) (hb : 0 < b)
    (eW3 : W3 = 3 * a ^ 3 / 4 - 3 * a ^ 2 * b + 3 * a * b ^ 2 - 3 * b ^ 3 / 2)
    (ee1 : e1 = 3 * a / 2 - 2 * b) (ee2 : e2 = (-a) - 2 * b) (ee3 : e3 = (-a) + 3 * b / 2) :
    2 * e1 ^ 3 / 5 + e2 ^ 3 / 35 + 4 * e3 ^ 3 / 7 = W3 := by
  subst ee3 ee2 ee1 eW3
  ring

/-- The cubic (x − e1)(x − e2)(x − e3), whose roots are the spin-orbit energies, equals x(x² − Tx + U) − W2·x − e1·e2·e3, here stated for x > 0. -/
theorem spin_orbit_cubic_polynomial_division (a b x T U W2 e1 e2 e3 : ℝ) (ha : 0 < a) (hb : 0 < b) (hx : 0 < x)
    (eT : T = (-(a + 5 * b)) / 2) (eU : U = b ^ 2 - a * b / 4 - a ^ 2 / 2)
    (eW2 : W2 = (3 * a ^ 2 + 6 * b ^ 2 - 8 * a * b) / 2) (ee1 : e1 = 3 * a / 2 - 2 * b)
    (ee2 : e2 = (-a) - 2 * b) (ee3 : e3 = (-a) + 3 * b / 2) :
    (x - e1) * (x - e2) * (x - e3) = x * (x ^ 2 - T * x + U) - W2 * x - e1 * e2 * e3 := by
  subst ee3 ee2 ee1 eW2 eU eT
  ring

/-- The second moment can be written as the sum of squares W2 = 3(b − 2a/3)² + a²/6. -/
theorem second_moment_as_sum_of_squares (a b W2 : ℝ) (ha : 0 < a) (hb : 0 < b)
    (eW2 : W2 = (3 * a ^ 2 + 6 * b ^ 2 - 8 * a * b) / 2) :
    W2 = 3 * (b - 2 * a / 3) ^ 2 + a ^ 2 / 6 := by
  subst eW2
  ring

/-- For vanishing 4f coupling, take the upper level as (D + a/2 + S2)/2 with S2 = √((D − a/2)² + 6a²). One minus its derivative with respect to D equals the borrowed share f2 = (1 − (D − a/2)/S2)/2. -/
theorem borrowed_share_from_upper_level_slope_without_4f_coupling (a D S2 f2 : ℝ) (ha : 0 < a) (hD : 0 < D) (hne : S2 ≠ 0)
    (eS2 : S2 = √((D - a / 2) ^ 2 + 6 * a ^ 2)) (ef2 : f2 = (1 - (D - a / 2) / S2) / 2) :
    1 - deriv (fun D ↦ (D + a / 2 + √((D - a / 2) ^ 2 + 6 * a ^ 2)) / 2) D = f2 := by
  subst ef2 eS2
  have hder : HasDerivAt (fun D ↦ (D + a / 2 + √((D - a / 2) ^ 2 + 6 * a ^ 2)) / 2) _ D :=
    (((hasDerivAt_id' _).add_const (a / 2)).fun_add (((((hasDerivAt_id' _).sub_const (a / 2)).fun_pow 2).add_const (6 * a ^ 2)).sqrt (by positivity))).div_const 2
  rw [hder.deriv]
  ring

end SpinOrbitMomentsAndBorrowedLine
